import Mathlib

/-!
# Gas heating and buoyancy in a heated vertical slot

Gas flows steadily and laminarly at mean speed U through a vertical slot of height H, whose plates are ΔT warmer than the entering gas. Properties are constant, the Boussinesq approximation applies, and axial conduction is neglected. Let w be the distance from the inlet and a = ρcₚb²/(Nu·k) the thermal relaxation time (density ρ, specific heat cₚ, gap b, Nusselt number Nu, thermal conductivity k). The temperature excess θ over the inlet, as a fraction of ΔT, obeys the heat balance U·dθ/dw = (1 − θ)/a.

The heating number q = H/(U·a) is the transit time divided by a. For downflow, the slope of driving pressure against speed, relative to its purely viscous value, is 1 − Λ·G(q), where Λ measures buoyancy against friction and G(q) = 1 − (1 + q)·exp(−q).
-/

open Real

namespace GasHeatingAndBuoyancyInA

/-- For positive distance w, speed U and relaxation time a, the relative temperature excess θ = 1 − exp(−w/(U·a)) satisfies the heat balance U·dθ/dw = (1 − θ)/a. -/
theorem exponential_temperature_profile_satisfies_heat_balance (w a U : ℝ) (hw : 0 < w) (ha : 0 < a) (hU : 0 < U) :
    U * deriv (fun w ↦ 1 - exp ((-w) / (U * a))) w = (1 - (1 - exp ((-w) / (U * a)))) / a := by
  have hder : HasDerivAt (fun w ↦ 1 - exp ((-w) / (U * a))) _ w :=
    ((hasDerivAt_id' _).fun_neg.div_const (U * a)).exp.const_sub 1
  rw [hder.deriv]
  field_simp
  ring

/-- For a positive heating number q, the buoyancy slope factor G(q) = 1 − (1 + q)·exp(−q) has the derivative dG/dq = q·exp(−q). -/
theorem derivative_of_buoyancy_slope_factor (q : ℝ) (hq : 0 < q) :
    deriv (fun q ↦ 1 - (1 + q) * exp (-q)) q = q * exp (-q) := by
  have hder : HasDerivAt (fun q ↦ 1 - (1 + q) * exp (-q)) _ q :=
    (((hasDerivAt_id' _).const_add 1).fun_mul (hasDerivAt_id' _).fun_neg.exp).const_sub 1
  rw [hder.deriv]
  ring

end GasHeatingAndBuoyancyInA
